import Mathlib

/-!
# Stability limit of a wetting film in a cylindrical pore

A liquid film of thickness t coats a rigid cylindrical pore of radius Rs in an undersaturated ideal vapour. The liquid is incompressible, with constant surface tension gs. The wall exerts the disjoining pressure As/(6πt³), with wall constant As > 0 and no curvature correction. The film is stationary when f(t) = As/(6πt³) + gs/(Rs − t), the disjoining plus Laplace pressure, equals the grand-potential cost per volume of replacing vapour by bulk liquid. Stability ends at the thickness t_c where df/dt = 0. With thermal activation excluded, the pore fills when that cost falls to P_c = f(t_c).

The length aa is √(As/(2π·gs)), and w = t_c/aa is the reduced limiting thickness. In these variables the condition df/dt = 0 reads Rs = aa·w·(1 + w), and P_c = (gs/aa)(1/w² + 1/(3w³)).
-/

open Real

namespace StabilityLimitOfAWettingFilm

/-- For a positive film thickness t different from Rs, the derivative with respect to t of the disjoining plus Laplace pressure, As/(6πt³) + gs/(Rs − t), is −As/(2πt⁴) + gs/(Rs − t)². -/
theorem deriv_disjoining_plus_laplace_pressure (t Rs As gs : ℝ) (ht : 0 < t) (hRs : 0 < Rs) (hAs : 0 < As) (hgs : 0 < gs)
    (hne : Rs - t ≠ 0) (hne1 : (Rs - t) ^ 2 ≠ 0) :
    deriv (fun t ↦ As / (6 * π * t ^ 3) + gs / (Rs - t)) t = (-As) / (2 * π * t ^ 4) + gs / (Rs - t) ^ 2 := by
  have hder : HasDerivAt (fun t ↦ As / (6 * π * t ^ 3) + gs / (Rs - t)) _ t :=
    ((hasDerivAt_const _ As).fun_div (((hasDerivAt_id' _).fun_pow 3).const_mul (6 * π)) (by positivity)).fun_add ((hasDerivAt_const _ gs).fun_div ((hasDerivAt_id' _).const_sub Rs) hne)
  rw [hder.deriv]
  field_simp
  ring

/-- For positive gs, aa and w, the expression (gs/aa)(1/w² + 1/(3w³)) for the critical cost P_c equals gs/(aa·w·(1 + w)), the Laplace pressure of a bare pore of radius aa·w·(1 + w), times the factors 1 + 1/w and 1 + 1/(3w). -/
theorem critical_cost_eq_bare_pore_laplace_pressure_mul_factors (gs aa w : ℝ) (hgs : 0 < gs) (haa : 0 < aa) (hw : 0 < w) :
    gs / aa * (1 / w ^ 2 + 1 / (3 * w ^ 3)) = gs / (aa * w * (1 + w)) * (1 + 1 / w) * (1 + 1 / (3 * w)) := by
  field_simp
  ring

end StabilityLimitOfAWettingFilm
